import Mathlib

/-!
# Electron and hole trapping in a gate oxide

An oxide film between a gate and silicon contains electron traps and hole traps, all empty at first. Injected carriers fill them and shift the gate voltage, which is taken at fixed oxide field at the silicon interface. Captured carriers stay captured, no traps are created, and the hole fluence is a constant γ times the electron fluence p, the number of electrons injected per unit area.

The electron traps have total density n1 per unit area and capture cross section k1. For the hole traps, k2 is γ times the capture cross section. The positive amplitudes a1 (electron traps) and a2 (hole traps) are the sizes of the voltage shifts with all traps of that kind filled. Trapped electrons raise the gate voltage by a1(1 − exp(−k1·p)), and trapped holes lower it by a2(1 − exp(−k2·p)).
-/

open Real

namespace ElectronAndHoleTrappingInA

/-- For the filled electron-trap density n1(1 − exp(−k1·p)), the derivative with respect to the fluence p equals k1 times the density of traps still empty. -/
theorem filled_electron_traps_satisfy_capture_law (k1 p n1 : ℝ) (hk1 : 0 < k1) (hp : 0 < p) (hn1 : 0 < n1) :
    deriv (fun p ↦ n1 * (1 - exp ((-k1) * p))) p = k1 * (n1 - n1 * (1 - exp ((-k1) * p))) := by
  have hder : HasDerivAt (fun p ↦ n1 * (1 - exp ((-k1) * p))) _ p :=
    (((hasDerivAt_id' _).const_mul (-k1)).exp.const_sub 1).const_mul n1
  rw [hder.deriv]
  ring

/-- The upward voltage rate from electron trapping, divided by the size of the downward rate from hole trapping, has a logarithm whose derivative with respect to the fluence p is k2 − k1. -/
theorem log_deriv_voltage_rate_ratio_eq_sub (a1 a2 k1 k2 p : ℝ) (ha1 : 0 < a1) (ha2 : 0 < a2) (hk1 : 0 < k1) (hk2 : 0 < k2)
    (hp : 0 < p) :
    deriv (fun p ↦ log (a1 * k1 * exp ((-k1) * p) / (a2 * k2 * exp ((-k2) * p)))) p = k2 - k1 := by
  have hder : HasDerivAt (fun p ↦ log (a1 * k1 * exp ((-k1) * p) / (a2 * k2 * exp ((-k2) * p)))) _ p :=
    ((((hasDerivAt_id' _).const_mul (-k1)).exp.const_mul (a1 * k1)).fun_div (((hasDerivAt_id' _).const_mul (-k2)).exp.const_mul (a2 * k2)) (by positivity)).log (by positivity)
  rw [hder.deriv]
  field_simp
  ring

end ElectronAndHoleTrappingInA
